# In the repulsive symmetric two-electron Hubbard dimer, the singlet ground state and the bonding determinant share a site density but not a momentum occupation

A two-electron singlet is represented here by its spatial amplitude alone: a real, symmetric function $\psi_{ij}$ of two site indices $i,j\in\{0,1\}$, with the antisymmetric spin factor left out. A ground state is a normalised singlet whose energy is no higher than that of any other normalised singlet. It is thus defined by minimisation, and the results hold for every minimiser, whatever its overall sign.

## Density, antibonding occupation and overlap

Let $t>0$ be the hopping amplitude, $U>0$ the energy cost of a doubly occupied site, and $c=\sqrt{U^2+16t^2}$. The bonding orbital is $(1,1)/\sqrt2$, with momentum zero; the antibonding orbital is $(1,-1)/\sqrt2$, with momentum $\pi$. Let $\Phi$ be the determinant with the bonding orbital doubly occupied, so that $\Phi_{ij}=1/2$ for all $i,j$.

Write $n_i$ for the number of electrons on site $i$ and $n_\pi$ for the number in the antibonding orbital, both summed over spin. Every ground state $\psi$ satisfies

$$
n_0=n_1=1,\qquad n_\pi=1-\frac{4t}{c}>0,\qquad
\langle\Phi|\psi\rangle^2=\frac12\left(1+\frac{4t}{c}\right).
$$

The determinant also has density $(1,1)$, but its antibonding occupation is zero. At fixed $t$, the squared overlap tends to $1/2$ as $U\to\infty$.

## Momentum populations read from Kohn–Sham orbitals

The determinant $\Phi$ is a ground state of the dimer at $U=0$ and has the interacting density, so it serves as the Kohn–Sham state with a constant site potential. A time-dependent density functional code that computes momentum-resolved populations directly from its Kohn–Sham orbitals uses the determinant of those orbitals for an observable other than the density, which is the quantity the Kohn–Sham system is built to reproduce. In this static two-site model the density is exactly right, and the antibonding population is still wrong by $1-4t/c$.

The formulas also give reference values for an exact-diagonalisation routine. At $U=4t$, $n_\pi=1-1/\sqrt2\approx0.293$ and the squared overlap is about $0.854$.

## Completing the square in the energy

Exchange symmetry gives $\psi_{10}=\psi_{01}$, so the norm condition is

$$
\psi_{00}^2+2\psi_{01}^2+\psi_{11}^2=1.
$$

The Hamiltonian lets each electron hop with matrix element $-t$ and adds $U$ on the diagonal $i=j$. Hence

$$
\begin{aligned}
(H\psi)_{00}&=U\psi_{00}-2t\psi_{01},\\
(H\psi)_{11}&=U\psi_{11}-2t\psi_{01},\\
(H\psi)_{01}&=(H\psi)_{10}=-t(\psi_{00}+\psi_{11}),
\end{aligned}
$$

and the energy is

$$
E=U(\psi_{00}^2+\psi_{11}^2)-4t\,\psi_{01}(\psi_{00}+\psi_{11}).
$$

Introduce the amplitudes of the bonding pair, the antibonding pair and the odd ionic state:

$$
p=\frac{\psi_{00}+\psi_{11}}2+\psi_{01},\quad
q=\frac{\psi_{00}+\psi_{11}}2-\psi_{01},\quad
r=\frac{\psi_{00}-\psi_{11}}{\sqrt2}.
$$

Then $p^2+q^2+r^2=1$. Since $\psi_{00}+\psi_{11}=p+q$ and $2\psi_{01}=p-q$,

$$
E=\frac U2(p+q)^2+Ur^2-2t(p^2-q^2).
$$

Subtract $(U-c)/2$ times the norm:

$$
E-\frac{U-c}2=\frac{c-4t}2p^2+Upq+\frac{c+4t}2q^2+\frac{U+c}2r^2.
$$

Multiply by $2(c+4t)$ and use $(c-4t)(c+4t)=U^2$:

$$
2(c+4t)\left(E-\frac{U-c}{2}\right)
=\bigl(Up+(c+4t)q\bigr)^2+(c+4t)(U+c)r^2.
$$

The right side is non-negative. It vanishes for the normalised choice

$$
p=\frac{c+4t}{\sqrt{(c+4t)^2+U^2}},\quad
q=\frac{-U}{\sqrt{(c+4t)^2+U^2}},\quad r=0,
$$

so the least energy is $(U-c)/2$. Every minimiser must therefore have $r=0$ and $Up+(c+4t)q=0$.

With $p^2+q^2=1$, these relations give

$$
q^2=\frac{U^2}{(c+4t)^2+U^2}
=\frac{(c-4t)(c+4t)}{2c(c+4t)}
=\frac12\left(1-\frac{4t}{c}\right).
$$

The observables follow. Because $\psi_{11}=\psi_{00}$, each site density is $2(\psi_{00}^2+\psi_{01}^2)=1$ by the norm condition. The antibonding occupation is

$$
n_\pi=(\psi_{00}-\psi_{10})^2+(\psi_{01}-\psi_{11})^2=2q^2=1-\frac{4t}{c},
$$

which is positive because $U>0$ makes $c>4t$. The overlap with $\Phi$ is $p$, and $p^2=1-q^2$ gives the stated formula. For $\Phi$ itself, all four amplitudes equal $1/2$, so each density is $1$ and both differences in the occupation vanish.

At $U=0$ the energy is $-4t\psi_{01}(\psi_{00}+\psi_{11})$. The norm condition gives

$$
1-2\psi_{01}(\psi_{00}+\psi_{11})
=(\psi_{00}-\psi_{01})^2+(\psi_{01}-\psi_{11})^2\ge0,
$$

so $E\ge-2t$, and $\Phi$ attains this value. Finally, $c\ge U$ for $U>0$, so $4t/c\to0$ as $U\to\infty$ and the squared overlap tends to $1/2$.

## The Lean file

```lean
import Mathlib

open Filter Topology

namespace HubbardDimerMomentum

noncomputable section

/-- Real spatial amplitude of two electrons on two sites. -/
abbrev Pair := Fin 2 → Fin 2 → ℝ

/-- One-electron hopping Hamiltonian of the symmetric dimer. -/
def hopping (t : ℝ) : Fin 2 → Fin 2 → ℝ := fun i j => if i = j then 0 else -t

/-- Two-electron Hubbard Hamiltonian: each electron hops, and a doubly occupied site costs `U`. -/
def hamiltonian (t U : ℝ) (ψ : Pair) : Pair := fun i j =>
  ∑ k, hopping t i k * ψ k j + ∑ k, hopping t j k * ψ i k + if i = j then U * ψ i j else 0

/-- Overlap of two real two-electron amplitudes. -/
def overlap (φ ψ : Pair) : ℝ := ∑ i, ∑ j, φ i j * ψ i j

/-- Expectation value of the Hubbard Hamiltonian. -/
def energy (t U : ℝ) (ψ : Pair) : ℝ := overlap ψ (hamiltonian t U ψ)

/-- A normalised singlet: the spatial amplitude is symmetric under exchange. -/
structure IsSinglet (ψ : Pair) : Prop where
  symm : ∀ i j, ψ i j = ψ j i
  norm : overlap ψ ψ = 1

/-- A normalised singlet of least energy among all normalised singlets. -/
def IsGroundState (t U : ℝ) (ψ : Pair) : Prop :=
  IsSinglet ψ ∧ ∀ φ, IsSinglet φ → energy t U ψ ≤ energy t U φ

/-- For a normalised singlet, the number of electrons, of both spins, on site `i`. -/
def density (ψ : Pair) (i : Fin 2) : ℝ := 2 * ∑ j, ψ i j ^ 2

/-- For a normalised singlet and a normalised orbital `f`, the number of electrons, of both spins,
in `f`. -/
def occupation (f : Fin 2 → ℝ) (ψ : Pair) : ℝ := 2 * ∑ j, (∑ i, f i * ψ i j) ^ 2

/-- The bonding orbital (momentum zero). -/
def bonding : Fin 2 → ℝ := fun _ => (√2)⁻¹

/-- The antibonding orbital (momentum pi). -/
def antibonding : Fin 2 → ℝ := ![(√2)⁻¹, -(√2)⁻¹]

/-- The determinant with the bonding orbital doubly occupied. -/
def bondingDet : Pair := fun i j => bonding i * bonding j

/-- The energy scale `sqrt (U² + 16 t²)`. -/
def scale (t U : ℝ) : ℝ := √(U ^ 2 + 16 * t ^ 2)

/-- An explicit symmetric amplitude combining the bonding and antibonding pairs. -/
def exactState (t U : ℝ) : Pair := fun i j =>
  (√((scale t U + 4 * t) ^ 2 + U ^ 2))⁻¹ *
    (if i = j then (scale t U + 4 * t - U) / 2 else (scale t U + 4 * t + U) / 2)

lemma scale_sq (t U : ℝ) : scale t U ^ 2 = U ^ 2 + 16 * t ^ 2 :=
  Real.sq_sqrt (by positivity)

lemma inv_sqrt_two_sq : ((√2)⁻¹ : ℝ) ^ 2 = 1 / 2 := by
  rw [inv_pow, Real.sq_sqrt (by norm_num)]
  norm_num

lemma bondingDet_apply (i j : Fin 2) : bondingDet i j = 1 / 2 := by
  simp only [bondingDet, bonding]
  rw [← pow_two]
  exact inv_sqrt_two_sq

lemma norm_eq {ψ : Pair} (h : IsSinglet ψ) :
    ψ 0 0 ^ 2 + 2 * ψ 0 1 ^ 2 + ψ 1 1 ^ 2 = 1 := by
  have hn := h.norm
  simp only [overlap, Fin.sum_univ_two, h.symm 1 0] at hn
  linear_combination hn

/-- Energy of a singlet in terms of its ionic and covalent amplitudes. -/
theorem energy_eq (t U : ℝ) {ψ : Pair} (h : IsSinglet ψ) :
    energy t U ψ = U * (ψ 0 0 ^ 2 + ψ 1 1 ^ 2) - 4 * t * ψ 0 1 * (ψ 0 0 + ψ 1 1) := by
  have hs := h.symm 1 0
  simp [energy, overlap, hamiltonian, hopping, Fin.sum_univ_two, hs]
  ring

/-- The energy of a singlet above `(U - c)/2`, multiplied by `2 (c + 4 t)`, where `c = sqrt (U² + 16
t²)`, written as a weighted sum of two squares. -/
theorem energy_excess (t U : ℝ) {ψ : Pair} (h : IsSinglet ψ) :
    2 * (scale t U + 4 * t) * (energy t U ψ - (U - scale t U) / 2) =
      (U * ((ψ 0 0 + ψ 1 1) / 2 + ψ 0 1)
        + (scale t U + 4 * t) * ((ψ 0 0 + ψ 1 1) / 2 - ψ 0 1)) ^ 2
      + (scale t U + 4 * t) * (U + scale t U) * ((ψ 0 0 - ψ 1 1) ^ 2 / 2) := by
  rw [energy_eq t U h]
  linear_combination (scale t U + 4 * t) * (U - scale t U) * norm_eq h
    + ((ψ 0 0 + ψ 1 1) / 2 + ψ 0 1) ^ 2 * scale_sq t U

lemma scale_pos {t U : ℝ} (hU : 0 < U) : 0 < scale t U :=
  Real.sqrt_pos.mpr (by positivity)

lemma exactState_singlet {t U : ℝ} (hU : 0 < U) : IsSinglet (exactState t U) := by
  refine ⟨fun i j => by fin_cases i <;> fin_cases j <;> simp [exactState], ?_⟩
  have hx : ((√((scale t U + 4 * t) ^ 2 + U ^ 2))⁻¹) ^ 2
      * ((scale t U + 4 * t) ^ 2 + U ^ 2) = 1 := by
    have hp : 0 < (scale t U + 4 * t) ^ 2 + U ^ 2 := by positivity
    rw [inv_pow, Real.sq_sqrt hp.le, inv_mul_cancel₀ hp.ne']
  simp only [overlap, Fin.sum_univ_two, exactState, zero_ne_one, one_ne_zero, if_true, if_false]
  linear_combination hx

lemma exactState_excess {t U : ℝ} (hU : 0 < U) :
    2 * (scale t U + 4 * t) * (energy t U (exactState t U) - (U - scale t U) / 2) = 0 := by
  rw [energy_excess t U (exactState_singlet hU)]
  simp only [exactState, zero_ne_one, if_true, if_false]
  ring

/-- For positive hopping and repulsion, the explicit amplitude `exactState` is a ground state. -/
theorem exactState_isGroundState {t U : ℝ} (ht : 0 < t) (hU : 0 < U) :
    IsGroundState t U (exactState t U) := by
  refine ⟨exactState_singlet hU, fun φ hφ => ?_⟩
  have hc := scale_pos (t := t) hU
  have h0 := exactState_excess (t := t) hU
  have h1 : 0 ≤ 2 * (scale t U + 4 * t) * (energy t U φ - (U - scale t U) / 2) := by
    rw [energy_excess t U hφ]
    positivity
  have h2 := le_of_mul_le_mul_left (h0.le.trans h1) (by positivity)
  linarith

/-- The doubly occupied bonding determinant is a ground state of the dimer without
interaction. -/
theorem bondingDet_isGroundState {t : ℝ} (ht : 0 < t) : IsGroundState t 0 bondingDet := by
  have hs : IsSinglet bondingDet := by
    refine ⟨fun i j => by rw [bondingDet_apply, bondingDet_apply], ?_⟩
    simp only [overlap, Fin.sum_univ_two, bondingDet_apply]
    norm_num
  refine ⟨hs, fun φ hφ => ?_⟩
  rw [energy_eq t 0 hs, energy_eq t 0 hφ]
  simp only [bondingDet_apply]
  have h : 0 ≤ t * (1 - 2 * φ 0 1 * (φ 0 0 + φ 1 1)) :=
    mul_nonneg ht.le (by
      nlinarith [norm_eq hφ, sq_nonneg (φ 0 0 - φ 0 1), sq_nonneg (φ 0 1 - φ 1 1)])
  linarith

/-- In every interacting ground state the two ionic amplitudes are equal, and the bonding-pair
and antibonding-pair amplitudes stand in a fixed ratio. -/
theorem groundState_amplitudes {t U : ℝ} (ht : 0 < t) (hU : 0 < U) {ψ : Pair}
    (h : IsGroundState t U ψ) :
    ψ 1 1 = ψ 0 0 ∧
      U * (ψ 0 0 + ψ 0 1) + (scale t U + 4 * t) * (ψ 0 0 - ψ 0 1) = 0 := by
  have hc := scale_pos (t := t) hU
  have hle : 2 * (scale t U + 4 * t) * (energy t U ψ - (U - scale t U) / 2) ≤ 0 := by
    rw [← exactState_excess (t := t) hU]
    have := h.2 _ (exactState_singlet (t := t) hU)
    gcongr
  rw [energy_excess t U h.1] at hle
  -- both squares must vanish
  have hK : 0 < (scale t U + 4 * t) * (U + scale t U) := by positivity
  have hY := mul_nonneg hK.le (div_nonneg (sq_nonneg (ψ 0 0 - ψ 1 1)) zero_le_two)
  have hX := sq_nonneg (U * ((ψ 0 0 + ψ 1 1) / 2 + ψ 0 1)
    + (scale t U + 4 * t) * ((ψ 0 0 + ψ 1 1) / 2 - ψ 0 1))
  have hX0 := pow_eq_zero_iff (two_ne_zero) |>.mp (le_antisymm (by linarith) hX)
  have hY0 := (mul_eq_zero.mp (le_antisymm (by linarith) hY)).resolve_left hK.ne'
  have hd : ψ 0 0 - ψ 1 1 = 0 := pow_eq_zero_iff (two_ne_zero) |>.mp (by linarith)
  have he : ψ 1 1 = ψ 0 0 := by linarith
  refine ⟨he, ?_⟩
  rw [he] at hX0
  linear_combination hX0

lemma occupation_antibonding (ψ : Pair) :
    occupation antibonding ψ = (ψ 0 0 - ψ 1 0) ^ 2 + (ψ 0 1 - ψ 1 1) ^ 2 := by
  have h0 : antibonding 0 = (√2)⁻¹ := rfl
  have h1 : antibonding 1 = -(√2)⁻¹ := rfl
  simp only [occupation, Fin.sum_univ_two, h0, h1]
  linear_combination 2 * ((ψ 0 0 - ψ 1 0) ^ 2 + (ψ 0 1 - ψ 1 1) ^ 2) * inv_sqrt_two_sq

/-- Every interacting ground state has the same site density (1,1) as the bonding determinant,
but a positive antibonding occupation where the determinant has none; the squared overlap of the
two states is given in closed form. -/
theorem same_density_different_momentum {t U : ℝ} (ht : 0 < t) (hU : 0 < U) {ψ : Pair}
    (h : IsGroundState t U ψ) :
    (∀ i, density ψ i = 1) ∧ (∀ i, density bondingDet i = 1) ∧
    occupation antibonding ψ = 1 - 4 * t / √(U ^ 2 + 16 * t ^ 2) ∧
    0 < occupation antibonding ψ ∧ occupation antibonding bondingDet = 0 ∧
    overlap bondingDet ψ ^ 2 = (1 + 4 * t / √(U ^ 2 + 16 * t ^ 2)) / 2 := by
  change _ ∧ _ ∧ _ = 1 - 4 * t / scale t U ∧ _ ∧ _ ∧ _ = (1 + 4 * t / scale t U) / 2
  obtain ⟨hd, he⟩ := groundState_amplitudes ht hU h
  have hs := h.1.symm 1 0
  have hn := norm_eq h.1
  rw [hd] at hn
  have hc := scale_pos (t := t) hU
  have hc2 := scale_sq t U
  -- weight of the antibonding pair
  have hq : 2 * scale t U * (ψ 0 0 - ψ 0 1) ^ 2 = scale t U - 4 * t := by
    have hp : scale t U + 4 * t ≠ 0 := by positivity
    apply mul_left_cancel₀ hp
    linear_combination ((scale t U + 4 * t) * (ψ 0 0 - ψ 0 1) - U * (ψ 0 0 + ψ 0 1)) * he
      + U ^ 2 * hn + ((ψ 0 0 - ψ 0 1) ^ 2 - 1) * hc2
  have hq' : 2 * (ψ 0 0 - ψ 0 1) ^ 2 = 1 - 4 * t / scale t U := by
    have h1 : 1 - 4 * t / scale t U = (scale t U - 4 * t) / scale t U := by
      rw [sub_div, div_self hc.ne']
    rw [h1, eq_div_iff hc.ne']
    linear_combination hq
  have hocc : occupation antibonding ψ = 2 * (ψ 0 0 - ψ 0 1) ^ 2 := by
    rw [occupation_antibonding, hs, hd]
    ring
  have hlt : 4 * t < scale t U := by
    by_contra hcon
    nlinarith [not_lt.mp hcon, pow_pos hU 2]
  refine ⟨Fin.forall_fin_two.mpr ⟨?_, ?_⟩, fun i => ?_, hocc.trans hq', ?_, ?_, ?_⟩
  · simp only [density, Fin.sum_univ_two]
    linear_combination hn
  · simp only [density, Fin.sum_univ_two, hs, hd]
    linear_combination hn
  · simp only [density, Fin.sum_univ_two, bondingDet_apply]
    norm_num
  · rw [hocc, hq', sub_pos, div_lt_one hc]
    exact hlt
  · rw [occupation_antibonding]
    simp only [bondingDet_apply]
    norm_num
  · simp only [overlap, Fin.sum_univ_two, bondingDet_apply, hs, hd]
    linear_combination hn - hq' / 2

/-- Along any family of ground states at fixed hopping, the squared overlap with the bonding
determinant tends to one half as the repulsion grows. -/
theorem overlap_tendsto_half {t : ℝ} (ht : 0 < t) (ψ : ℝ → Pair)
    (h : ∀ U, 0 < U → IsGroundState t U (ψ U)) :
    Tendsto (fun U => overlap bondingDet (ψ U) ^ 2) atTop (𝓝 (1 / 2)) := by
  have hb : ∀ U : ℝ, U ≤ √(U ^ 2 + 16 * t ^ 2) := fun U =>
    Real.le_sqrt_of_sq_le (by nlinarith [sq_nonneg t])
  have hc : Tendsto (fun U : ℝ => √(U ^ 2 + 16 * t ^ 2)) atTop atTop :=
    tendsto_atTop_mono hb tendsto_id
  have hl := ((hc.const_div_atTop (4 * t)).const_add 1).div_const 2
  rw [add_zero] at hl
  refine hl.congr' ?_
  filter_upwards [eventually_gt_atTop 0] with U hU
  exact (same_density_different_momentum ht hU (h U hU)).2.2.2.2.2.symm

end

end HubbardDimerMomentum
```

```lean
#print axioms HubbardDimerMomentum.exactState_isGroundState
-- 'HubbardDimerMomentum.exactState_isGroundState' depends on axioms: [propext, Classical.choice, Quot.sound]
#print axioms HubbardDimerMomentum.bondingDet_isGroundState
-- 'HubbardDimerMomentum.bondingDet_isGroundState' depends on axioms: [propext, Classical.choice, Quot.sound]
#print axioms HubbardDimerMomentum.same_density_different_momentum
-- 'HubbardDimerMomentum.same_density_different_momentum' depends on axioms: [propext, Classical.choice, Quot.sound]
#print axioms HubbardDimerMomentum.overlap_tendsto_half
-- 'HubbardDimerMomentum.overlap_tendsto_half' depends on axioms: [propext, Classical.choice, Quot.sound]
```

## How the Lean statements match the physics

`Pair` is the type of real amplitudes on two sites. `IsSinglet` requires exchange symmetry and unit norm, and `IsGroundState` adds minimality among such amplitudes. The factor 2 in `density` and `occupation` counts both spins. `scale t U` is $c$, and `bondingDet` is $\Phi$.

The theorem `same_density_different_momentum` takes positive `t` and `U` and an arbitrary ground state. Its conclusion contains both densities, both antibonding occupations and the squared overlap. `overlap_tendsto_half` takes a family of amplitudes, one for each `U`, that are ground states whenever `U` is positive. No continuity or choice of sign is needed, because the squared overlap is the same for every ground state at a given `U`. The theorem `exactState_isGroundState` supplies a ground state at each positive `U`, and `bondingDet_isGroundState` covers the non-interacting determinant.

## From the square identity to the observables

`norm_eq` and `energy_eq` expand the sums over sites. `energy_excess` is the completed-square identity; its `linear_combination` step uses the norm condition and $c^2=U^2+16t^2$. `exactState_singlet` checks the normalisation of the explicit state, and `exactState_excess` shows that its excess energy is zero. Non-negativity of the squares then makes it a ground state.

`groundState_amplitudes` compares an arbitrary minimiser with that explicit state. Its excess is at most zero, so both squares vanish, leaving $\psi_{11}=\psi_{00}$ and the fixed ratio between the pair amplitudes. In the main theorem, `hq` derives $2cq^2=c-4t$ after multiplication by the nonzero factor $c+4t$, and `hq'` divides by $c$. The remaining steps substitute these relations into the observables. The limit proof bounds $c$ below by $U$ and transfers the limit of the closed formula to the overlap for positive `U`.

## Reach of the result in time-dependent calculations

The theorems concern a static, symmetric dimer with two electrons and no difference in site potential. They contain no driving field, time propagation or continuum states, so they give no error estimate for populations computed in a time-dependent simulation. Minimisation runs over real singlets only; triplets are not compared. The file shows that the determinant is a non-interacting ground state with the right density, but does not treat the uniqueness of the Kohn–Sham potential. It also does not construct a density functional for the momentum occupation: the mismatch concerns evaluating that observable on the determinant, and is compatible with the exact occupation being a functional of the density.
